import Mathlib

/-!
# Rinsing off an amine stripper with water: dilution and hydroxide equilibrium

A well-mixed chamber of constant volume V holds water-free amine B. From time zero, pure water flows in at the rate Q and the mixture overflows at the same rate; volumes add. In the theorems, tt is the time since the water was turned on and ta = V/Q is the residence time. The volume fraction of amine is exp(−tt/ta), and that of water is 1 − exp(−tt/ta).

The equilibrium B + H₂O ⇌ BH⁺ + OH⁻ holds at each instant, with the dimensionless constant kk = [BH⁺][OH⁻]/([B][H₂O]), and no other reaction changes the ion concentrations. The symbols aa and ww are the molar concentrations of amine and water before ionization, and u is the hydroxide concentration, equal to [BH⁺] by charge neutrality. The equilibrium condition is then u² = kk·(aa − u)·(ww − u). All variables are taken positive.
-/

open Real

namespace RinsingOffAnAmineStripperWith

/-- The amine fraction x = exp(−tt/ta) has the time derivative −x/ta. -/
theorem amine_fraction_satisfies_washout_equation (tt ta : ℝ) (htt : 0 < tt) (hta : 0 < ta) :
    deriv (fun tt ↦ exp ((-tt) / ta)) tt = (-exp ((-tt) / ta)) / ta := by
  have hder : HasDerivAt (fun tt ↦ exp ((-tt) / ta)) _ tt :=
    ((hasDerivAt_id' _).fun_neg.div_const ta).exp
  rw [hder.deriv]
  ring

/-- The water fraction φ = 1 − exp(−tt/ta) has the time derivative (1 − φ)/ta. -/
theorem water_fraction_satisfies_filling_equation (tt ta : ℝ) (htt : 0 < tt) (hta : 0 < ta) :
    deriv (fun tt ↦ 1 - exp ((-tt) / ta)) tt = (1 - (1 - exp ((-tt) / ta))) / ta := by
  have hder : HasDerivAt (fun tt ↦ 1 - exp ((-tt) / ta)) _ tt :=
    ((hasDerivAt_id' _).fun_neg.div_const ta).exp.const_sub 1
  rw [hder.deriv]
  ring

/-- The difference between the two sides of the equilibrium condition, u² − kk·(aa − u)·(ww − u), expands in powers of the hydroxide concentration u as (1 − kk)·u² + kk·(aa + ww)·u − kk·aa·ww. -/
theorem equilibrium_condition_expanded_in_hydroxide_concentration (u aa ww kk : ℝ) (hu : 0 < u) (haa : 0 < aa) (hww : 0 < ww) (hkk : 0 < kk) :
    u ^ 2 - kk * (aa - u) * (ww - u) = (1 - kk) * u ^ 2 + kk * (aa + ww) * u - kk * aa * ww := by
  ring

end RinsingOffAnAmineStripperWith
